import Mathlib

/-!
# Expansivity and a Model Second-Order Superconducting Transition under Pressure

A superconducting crystal is under hydrostatic pressure in zero magnetic field. It has three orthogonal axes, two of them equivalent.

For the expansivity, t is the temperature counted from a reference at which each edge has length 1. The equivalent edges have length 1 + u·t, the third 1 + w·t.

For the transition, t is the absolute temperature and p the pressure. The transition temperature is assumed to be tl = t0 + s·p + q·p², with t0 its value and s its slope dtl/dp at zero pressure, and q the coefficient of p². The molar Gibbs energy of the superconducting phase minus that of the normal phase is modelled as −a·(t − tl)²/2, with a positive constant a. The differences of molar entropy, gS = −∂/∂t, and of molar volume, gV = ∂/∂p of this expression, are taken in the same sense.
-/

open Real

namespace ExpansivityAndAModelSecondOrder

/-- The logarithmic temperature derivative of the crystal's volume is twice the linear expansivity along the equivalent axes plus the linear expansivity along the third axis. -/
theorem volume_expansivity_eq_two_mul_linear_add_linear (t u w : ℝ) (ht : 0 < t) (hu : 0 < u) (hw : 0 < w) :
    deriv (fun t ↦ log ((1 + u * t) ^ 2 * (1 + w * t))) t = 2 * u / (1 + u * t) + w / (1 + w * t) := by
  have hder : HasDerivAt (fun t ↦ log ((1 + u * t) ^ 2 * (1 + w * t))) _ t :=
    (((((hasDerivAt_id' _).const_mul u).const_add 1).fun_pow 2).fun_mul (((hasDerivAt_id' _).const_mul w).const_add 1)).log (by positivity)
  rw [hder.deriv]
  field_simp
  ring

/-- In the model, the molar entropy difference between the phases is a times the temperature minus the transition temperature at the given pressure. -/
theorem entropy_difference_eq_a_mul_temperature_sub_transition (t p t0 a q s gS tl : ℝ) (ht : 0 < t) (hp : 0 < p) (ht0 : 0 < t0) (ha : 0 < a)
    (hq : 0 < q)
    (egS : gS = -deriv (fun t ↦ (-a) * (t - (t0 + s * p + q * p ^ 2)) ^ 2 / 2) t)
    (etl : tl = t0 + s * p + q * p ^ 2) :
    gS = a * (t - tl) := by
  subst etl egS
  have hder : HasDerivAt (fun t ↦ (-a) * (t - (t0 + s * p + q * p ^ 2)) ^ 2 / 2) _ t :=
    ((((hasDerivAt_id' _).sub_const (t0 + s * p + q * p ^ 2)).fun_pow 2).const_mul (-a)).div_const 2
  rw [hder.deriv]
  ring

/-- In the model, the molar volume difference between the phases is the product of a, the temperature minus the transition temperature, and the pressure derivative of the transition temperature. -/
theorem volume_difference_eq_a_mul_temperature_sub_transition_mul_slope (t p t0 a q s gV tl : ℝ) (ht : 0 < t) (hp : 0 < p) (ht0 : 0 < t0) (ha : 0 < a)
    (hq : 0 < q) (egV : gV = deriv (fun p ↦ (-a) * (t - (t0 + s * p + q * p ^ 2)) ^ 2 / 2) p)
    (etl : tl = t0 + s * p + q * p ^ 2) :
    gV = a * (t - tl) * deriv (fun p ↦ t0 + s * p + q * p ^ 2) p := by
  subst etl egV
  have hder1 : HasDerivAt (fun p ↦ (-a) * (t - (t0 + s * p + q * p ^ 2)) ^ 2 / 2) _ p :=
    (((((((hasDerivAt_id' _).const_mul s).const_add t0).fun_add (((hasDerivAt_id' _).fun_pow 2).const_mul q)).const_sub t).fun_pow 2).const_mul (-a)).div_const 2
  have hder2 : HasDerivAt (fun p ↦ t0 + s * p + q * p ^ 2) _ p :=
    (((hasDerivAt_id' _).const_mul s).const_add t0).fun_add (((hasDerivAt_id' _).fun_pow 2).const_mul q)
  rw [hder1.deriv, hder2.deriv]
  ring

/-- In the model, the molar entropy difference times the pressure derivative of the transition temperature equals the molar volume difference. -/
theorem entropy_difference_mul_slope_eq_volume_difference (t p t0 a q s gS gV : ℝ) (ht : 0 < t) (hp : 0 < p) (ht0 : 0 < t0) (ha : 0 < a)
    (hq : 0 < q)
    (egS : gS = -deriv (fun t ↦ (-a) * (t - (t0 + s * p + q * p ^ 2)) ^ 2 / 2) t)
    (egV : gV = deriv (fun p ↦ (-a) * (t - (t0 + s * p + q * p ^ 2)) ^ 2 / 2) p) :
    gS * deriv (fun p ↦ t0 + s * p + q * p ^ 2) p = gV := by
  subst egV egS
  have hder1 : HasDerivAt (fun t ↦ (-a) * (t - (t0 + s * p + q * p ^ 2)) ^ 2 / 2) _ t :=
    ((((hasDerivAt_id' _).sub_const (t0 + s * p + q * p ^ 2)).fun_pow 2).const_mul (-a)).div_const 2
  have hder2 : HasDerivAt (fun p ↦ t0 + s * p + q * p ^ 2) _ p :=
    (((hasDerivAt_id' _).const_mul s).const_add t0).fun_add (((hasDerivAt_id' _).fun_pow 2).const_mul q)
  have hder3 : HasDerivAt (fun p ↦ (-a) * (t - (t0 + s * p + q * p ^ 2)) ^ 2 / 2) _ p :=
    (((((((hasDerivAt_id' _).const_mul s).const_add t0).fun_add (((hasDerivAt_id' _).fun_pow 2).const_mul q)).const_sub t).fun_pow 2).const_mul (-a)).div_const 2
  rw [hder1.deriv, hder2.deriv, hder3.deriv]
  ring

end ExpansivityAndAModelSecondOrder
